# Time-displaced Green functions as blocks of the inverse space-time matrix

If the space-time fermion matrix of finite-temperature determinant quantum Monte Carlo is treated as a general dense matrix, a time-displaced Green function costs a linear solve with $LN$ unknowns, for $L$ time slices and $N$ orbitals. For a fixed auxiliary field, let $B_l$ be the $N\times N$ matrix that carries the orbitals from slice $l-1$ to slice $l$. When $\det(1+B_L\cdots B_1)$ is invertible, each block of the inverse is, up to a sign, a product of such matrices and a single $N\times N$ inverse.

```lean
import Mathlib

open Matrix

namespace TimeDisplacedGreen

noncomputable section

variable {n R : Type*} [Fintype n] [DecidableEq n] [CommRing R]

/-- The ordered product `B_l ... B_(k+1)` carrying slice `k` to slice `l`; it is `1` for `l ≤ k`. -/
def propagator (B : ℕ → Matrix n n R) : ℕ → ℕ → Matrix n n R
  | 0, _ => 1
  | l + 1, k => if k ≤ l then B (l + 1) * propagator B l k else 1

/-- The equal-time Green function `G_k = (1 + B_k ... B_1 B_L ... B_(k+1))⁻¹`. -/
def equalTimeGreen (B : ℕ → Matrix n n R) (L k : ℕ) : Matrix n n R :=
  (1 + propagator B k 0 * propagator B L k)⁻¹

/-- Block `(l, k)` of the space-time matrix, slices numbered from 1: identity on the diagonal,
`-B_l` just below it, and `B_1` in the corner `(1, L)`. -/
def sliceBlock (B : ℕ → Matrix n n R) (L l k : ℕ) : Matrix n n R :=
  (if l = k then 1 else 0) - (if l = k + 1 then B l else 0) + (if l = 1 ∧ k = L then B 1 else 0)

/-- The space-time fermion matrix on pairs (time slice, orbital). -/
def spaceTimeMatrix (B : ℕ → Matrix n n R) (L : ℕ) : Matrix (Fin L × n) (Fin L × n) R :=
  Matrix.of fun p q => sliceBlock B L (p.1 + 1) (q.1 + 1) p.2 q.2

/-- The time-displaced Green function between slices `l` and `k`, as a product of propagators
and the equal-time Green function. -/
def greenBlock (B : ℕ → Matrix n n R) (L l k : ℕ) : Matrix n n R :=
  if k ≤ l then propagator B l k * equalTimeGreen B L k
  else -(propagator B l 0 * propagator B L k * equalTimeGreen B L k)

/-- The orbital block of a space-time matrix between two time slices. -/
def block {L : ℕ} (X : Matrix (Fin L × n) (Fin L × n) R) (l k : Fin L) : Matrix n n R :=
  Matrix.of fun a b => X (l, a) (k, b)

lemma propagator_self (B : ℕ → Matrix n n R) (k : ℕ) : propagator B k k = 1 := by
  cases k <;> simp [propagator]

lemma propagator_succ (B : ℕ → Matrix n n R) {l k : ℕ} (h : k ≤ l) :
    propagator B (l + 1) k = B (l + 1) * propagator B l k := by
  simp [propagator, h]

/-- Propagation from slice `j` to `k` and then from `k` to `l` is propagation from `j` to `l`. -/
theorem propagator_comp (B : ℕ → Matrix n n R) {j k l : ℕ} (hjk : j ≤ k) (hkl : k ≤ l) :
    propagator B l k * propagator B k j = propagator B l j := by
  induction l, hkl using Nat.le_induction with
  | base => rw [propagator_self, one_mul]
  | succ l hkl ih =>
    rw [propagator_succ B hkl, propagator_succ B (hjk.trans hkl), mul_assoc, ih]

/-- If `1 + B_L ... B_1` has invertible determinant, so has its cyclically rotated form at
every slice `k`. -/
theorem isUnit_det_rotated (B : ℕ → Matrix n n R) {L k : ℕ} (hk : k ≤ L)
    (h : IsUnit (1 + propagator B L 0).det) :
    IsUnit (1 + propagator B k 0 * propagator B L k).det := by
  rw [Matrix.det_one_add_mul_comm, propagator_comp B (Nat.zero_le k) hk]
  exact h

omit [Fintype n] [DecidableEq n] in
lemma sum_pick {L p : ℕ} (f : ℕ → Matrix n n R) (hp : p < L) :
    ∑ m : Fin L, (if (m : ℕ) = p then f m else 0) = f p := by
  rw [Fin.sum_univ_eq_sum_range (fun m => if m = p then f m else 0) L]
  simp [hp]

/-- The first row of the space-time matrix sends a history `x` to `x_1 + B_1 x_L`. -/
theorem first_row (B x : ℕ → Matrix n n R) {L : ℕ} (hL : 1 ≤ L) :
    ∑ m : Fin L, sliceBlock B L 1 (m + 1) * x (m + 1) = x 1 + B 1 * x L := by
  obtain ⟨N, rfl⟩ : ∃ N, L = N + 1 := ⟨L - 1, by omega⟩
  have key : ∀ m : ℕ, sliceBlock B (N + 1) 1 (m + 1) * x (m + 1) =
      (if m = 0 then x (m + 1) else 0) + (if m = N then B 1 * x (m + 1) else 0) := by
    intro m
    unfold sliceBlock
    split_ifs <;> first | (exfalso; omega) | simp [add_mul]
  have h1 := sum_pick (L := N + 1) (p := 0) (fun m => x (m + 1)) (by omega)
  have h2 := sum_pick (L := N + 1) (p := N) (fun m => B 1 * x (m + 1)) (by omega)
  simp only [zero_add] at h1
  beta_reduce at h2
  rw [Finset.sum_congr rfl (fun (m : Fin (N + 1)) _ => key m), Finset.sum_add_distrib, h1, h2]

/-- Every later row of the space-time matrix sends a history `x` to `x_l - B_l x_(l-1)`,
here with `l = p + 2`. -/
theorem later_row (B x : ℕ → Matrix n n R) {L p : ℕ} (hp : p + 1 < L) :
    ∑ m : Fin L, sliceBlock B L (p + 1 + 1) (m + 1) * x (m + 1) =
      x (p + 1 + 1) - B (p + 1 + 1) * x (p + 1) := by
  have key : ∀ m : ℕ, sliceBlock B L (p + 1 + 1) (m + 1) * x (m + 1) =
      (if m = p + 1 then x (m + 1) else 0) -
        (if m = p then B (p + 1 + 1) * x (m + 1) else 0) := by
    intro m
    unfold sliceBlock
    split_ifs <;> first | (exfalso; omega) | simp
  have h1 := sum_pick (L := L) (p := p + 1) (fun m => x (m + 1)) hp
  have h2 := sum_pick (L := L) (p := p) (fun m => B (p + 1 + 1) * x (m + 1)) (by omega)
  beta_reduce at h1 h2
  rw [Finset.sum_congr rfl (fun (m : Fin L) _ => key m), Finset.sum_sub_distrib, h1, h2]

/-- If `det (1 + B_L ... B_1)` is invertible, the blocks `greenBlock` solve the discrete equation of
motion with a unit source at slice `k`. -/
theorem equation_of_motion (B : ℕ → Matrix n n R) {L l k : ℕ} (hl : 1 ≤ l) (hlL : l ≤ L)
    (hk : 1 ≤ k) (hkL : k ≤ L) (h : IsUnit (1 + propagator B L 0).det) :
    ∑ m : Fin L, sliceBlock B L l (m + 1) * greenBlock B L (m + 1) k =
      if l = k then 1 else 0 := by
  have hG : (1 + propagator B k 0 * propagator B L k) * equalTimeGreen B L k = 1 :=
    Matrix.mul_nonsing_inv _ (isUnit_det_rotated B hkL h)
  rcases Nat.lt_or_ge 1 l with h1 | h1
  · obtain ⟨p, rfl⟩ : ∃ p, l = p + 1 + 1 := ⟨l - 2, by omega⟩
    refine (later_row B (fun m => greenBlock B L m k) (by omega)).trans ?_
    rcases lt_trichotomy k (p + 1 + 1) with hlt | rfl | hgt
    · -- after the source: plain propagation
      rw [greenBlock, greenBlock, if_pos (by omega), if_pos (by omega), if_neg (by omega),
        propagator_succ B (show k ≤ p + 1 by omega)]
      noncomm_ring
    · -- at the source: the jump is the defining equation of the equal-time function
      rw [greenBlock, greenBlock, if_pos le_rfl, if_neg (by omega), if_pos rfl, propagator_self]
      refine Eq.trans ?_ hG
      rw [propagator_succ B (Nat.zero_le (p + 1))]
      noncomm_ring
    · -- before the source: propagation of the wrapped-around branch
      rw [greenBlock, greenBlock, if_neg (by omega), if_neg (by omega), if_neg (by omega),
        propagator_succ B (Nat.zero_le (p + 1))]
      noncomm_ring
  · obtain rfl : l = 1 := by omega
    have h10 : propagator B 1 0 = B 1 :=
      (propagator_succ B (le_refl 0)).trans (by simp [propagator_self])
    refine (first_row B (fun m => greenBlock B L m k) hlL).trans ?_
    by_cases hk1 : k = 1
    · subst hk1
      rw [greenBlock, greenBlock, if_pos le_rfl, if_pos hkL, if_pos rfl, propagator_self]
      refine Eq.trans ?_ hG
      rw [h10]
      noncomm_ring
    · rw [greenBlock, greenBlock, if_neg (by omega), if_pos hkL, if_neg (by omega), h10]
      noncomm_ring

/-- If `det (1 + B_L ... B_1)` is invertible, so is the space-time matrix, and block `(l, k)` of
its inverse is `B_l ... B_(k+1) G_k` for `l ≥ k` and `-B_l ... B_1 B_L ... B_(k+1) G_k` for
`l < k`. -/
theorem spaceTimeMatrix_inverse (B : ℕ → Matrix n n R) (L : ℕ)
    (h : IsUnit (1 + propagator B L 0).det) :
    spaceTimeMatrix B L * (spaceTimeMatrix B L)⁻¹ = 1 ∧
    (∀ l k : Fin L, k ≤ l → block (spaceTimeMatrix B L)⁻¹ l k =
      propagator B (l + 1) (k + 1) * equalTimeGreen B L (k + 1)) ∧
    (∀ l k : Fin L, l < k → block (spaceTimeMatrix B L)⁻¹ l k =
      -(propagator B (l + 1) 0 * propagator B L (k + 1) * equalTimeGreen B L (k + 1))) := by
  let X : Matrix (Fin L × n) (Fin L × n) R :=
    Matrix.of fun p q => greenBlock B L (p.1 + 1) (q.1 + 1) p.2 q.2
  have hX : spaceTimeMatrix B L * X = 1 := by
    ext ⟨i, a⟩ ⟨j, b⟩
    have e := congrArg (fun Y : Matrix n n R => Y a b)
      (equation_of_motion B (l := i + 1) (k := j + 1) (by omega) (by omega) (by omega)
        (by omega) h)
    simp only [Matrix.sum_apply, Matrix.mul_apply] at e
    rw [Matrix.mul_apply, Fintype.sum_prod_type]
    refine Eq.trans e ?_
    by_cases hij : i = j
    · subst hij
      simp [Matrix.one_apply]
    · have hv : (i : ℕ) ≠ j := fun hc => hij (Fin.ext hc)
      simp [hij, hv]
  have hinv : (spaceTimeMatrix B L)⁻¹ = X := Matrix.inv_eq_right_inv hX
  rw [hinv]
  refine ⟨hX, fun l k hkl => ?_, fun l k hlk => ?_⟩
  · have hv : (k : ℕ) ≤ l := hkl
    change greenBlock B L (l + 1) (k + 1) = _
    rw [greenBlock, if_pos (by omega)]
  · have hv : (l : ℕ) < k := hlk
    change greenBlock B L (l + 1) (k + 1) = _
    rw [greenBlock, if_neg (by omega)]

/-- Wrapping: if `det (1 + B_L ... B_1)` is invertible, the equal-time Green functions of
neighbouring slices obey `G_(l+1) B_(l+1) = B_(l+1) G_l`. -/
theorem equalTimeGreen_wrap (B : ℕ → Matrix n n R) {L l : ℕ} (hl : l + 1 ≤ L)
    (h : IsUnit (1 + propagator B L 0).det) :
    equalTimeGreen B L (l + 1) * B (l + 1) = B (l + 1) * equalTimeGreen B L l := by
  have hG : (1 + propagator B l 0 * propagator B L l) * equalTimeGreen B L l = 1 :=
    Matrix.mul_nonsing_inv _ (isUnit_det_rotated B (by omega) h)
  have hG' : equalTimeGreen B L (l + 1) *
      (1 + propagator B (l + 1) 0 * propagator B L (l + 1)) = 1 :=
    Matrix.nonsing_inv_mul _ (isUnit_det_rotated B hl h)
  have hQ : propagator B L l = propagator B L (l + 1) * B (l + 1) := by
    rw [← propagator_comp B (Nat.le_succ l) hl, propagator_succ B le_rfl, propagator_self, mul_one]
  -- the slice matrix intertwines the two rotated products
  have hI : (1 + propagator B (l + 1) 0 * propagator B L (l + 1)) * B (l + 1) =
      B (l + 1) * (1 + propagator B l 0 * propagator B L l) := by
    rw [hQ, propagator_succ B (Nat.zero_le l)]
    noncomm_ring
  calc equalTimeGreen B L (l + 1) * B (l + 1)
      = equalTimeGreen B L (l + 1) * (B (l + 1) *
          ((1 + propagator B l 0 * propagator B L l) * equalTimeGreen B L l)) := by
        rw [hG, mul_one]
    _ = equalTimeGreen B L (l + 1) * ((1 + propagator B (l + 1) 0 * propagator B L (l + 1)) *
          B (l + 1)) * equalTimeGreen B L l := by
        rw [hI]
        simp only [mul_assoc]
    _ = B (l + 1) * equalTimeGreen B L l := by
        rw [← mul_assoc (equalTimeGreen B L (l + 1)), hG', one_mul]

end

end TimeDisplacedGreen
```

```lean
#print axioms TimeDisplacedGreen.spaceTimeMatrix_inverse
-- 'TimeDisplacedGreen.spaceTimeMatrix_inverse' depends on axioms: [propext, Classical.choice, Quot.sound]
#print axioms TimeDisplacedGreen.equalTimeGreen_wrap
-- 'TimeDisplacedGreen.equalTimeGreen_wrap' depends on axioms: [propext, Classical.choice, Quot.sound]
```

## Slices, propagators and the antiperiodic corner

For one fixed auxiliary-field configuration the fermions are non-interacting, and a matrix $B_l$ carries their orbitals from slice $l-1$ to slice $l$. Write

$$P(l,k)=B_l\cdots B_{k+1},\qquad P(k,k)=1,\qquad G_k=\bigl(1+P(k,0)\,P(L,k)\bigr)^{-1}.$$

These are `propagator B l k` and `equalTimeGreen B L k`. The Green function meant here is the time-ordered thermal average $\langle T\,c(\tau_l)\,c^\dagger(\tau_k)\rangle$ for the fixed configuration, without a prefactor $-1$ and with the order $c\,c^\dagger$ at equal times. That this average is a block of $M^{-1}$, with $M$ the matrix below, is standard and is not proved in the file. The space-time matrix $M$, `spaceTimeMatrix B L`, acts on a history $x_1,\dots,x_L$ by

$$(Mx)_l=x_l-B_lx_{l-1}\quad(l\ge2),\qquad (Mx)_1=x_1+B_1x_L.$$

The plus sign in the first row is the antiperiodicity of fermions in imaginary time. Since `sliceBlock` adds the diagonal, subdiagonal and corner terms, a single slice correctly gives $M=1+B_1$.

The theorem `spaceTimeMatrix_inverse` assumes that $\det(1+B_L\cdots B_1)$ is a unit, which over the real or complex numbers means nonzero. It concludes that $M$ is invertible, with

$$(M^{-1})_{lk}=\begin{cases}P(l,k)\,G_k,& l\ge k,\\ -P(l,0)\,P(L,k)\,G_k,& l<k.\end{cases}$$

In Lean the block indices run over `Fin L` and start at 0, so the code's `l + 1` and `k + 1` are the slice numbers used here. The entries may lie in any commutative ring, and the $B_l$ need not be invertible. The arithmetic is exact, and the average over auxiliary fields does not enter. In floating point, the long products of the $B_l$ that occur at low temperature have to be evaluated in a stabilised form. The identity $\det M=\det(1+B_L\cdots B_1)$ for $L\ge1$ is a separate statement that the file neither proves nor uses.

## Solving for one column of the inverse

All the $G_k$ are genuine inverses as soon as one determinant is invertible, because the identity $\det(1+UV)=\det(1+VU)$ for square matrices $U,V$ gives

$$\det\bigl(1+P(k,0)P(L,k)\bigr)=\det\bigl(1+P(L,k)P(k,0)\bigr)=\det\bigl(1+P(L,0)\bigr).$$

This is `isUnit_det_rotated`; its last step is the composition rule `propagator_comp`.

Now fix $k$ and let $X_l$ be the proposed block $(l,k)$. For rows $l\ge2$ there are three cases:

- After the source, $l>k$: $P(l,k)G_k-B_lP(l-1,k)G_k=0$.
- At the source, $l=k$: $G_k+B_kP(k-1,0)P(L,k)G_k=\bigl(1+P(k,0)P(L,k)\bigr)G_k=1$.
- Before the source, $l<k$: $-P(l,0)P(L,k)G_k+B_lP(l-1,0)P(L,k)G_k=0$.

The first row uses $X_L=P(L,k)G_k$. For $k=1$ it gives $G_1+B_1P(L,1)G_1=1$. For $k>1$ it gives $-B_1P(L,k)G_k+B_1P(L,k)G_k=0$.

In the file, `first_row` and `later_row` reduce the sum over slices to its two surviving terms, and `equation_of_motion` makes the same case split, with `noncomm_ring` doing the algebra in each case. The theorem `spaceTimeMatrix_inverse` assembles the blocks into a matrix $X$ with $MX=1$. A right inverse of a square matrix over a commutative ring is its inverse, which is the content of `Matrix.inv_eq_right_inv`.

## Moving the equal-time function through a sweep

For $0\le l<L$, and again assuming that $\det(1+B_L\cdots B_1)$ is invertible, the theorem `equalTimeGreen_wrap` states

$$G_{l+1}B_{l+1}=B_{l+1}G_l.$$

To see this, set $A_l=1+P(l,0)P(L,l)$. Since $P(L,l)=P(L,l+1)B_{l+1}$,

$$A_{l+1}B_{l+1}=B_{l+1}+B_{l+1}P(l,0)P(L,l+1)B_{l+1}=B_{l+1}A_l.$$

Multiplying by $G_{l+1}$ on the left and $G_l$ on the right gives the rule.

In a simulation $B_{l+1}$ is usually a product of exponentials with a known inverse, so a code updates $G\leftarrow B_{l+1}GB_{l+1}^{-1}$ on moving to the next slice. Rounding errors accumulate, so $G$ is recomputed at intervals from a stabilised product.

## A configuration with no inverse

Take one orbital and two slices with $B_1=1$ and $B_2=-1$, a sign that can arise when a real auxiliary field couples to the density with an imaginary coefficient, since $e^{i\pi}=-1$. Then $1+B_2B_1=0$ and

$$M=\begin{pmatrix}1&1\\1&1\end{pmatrix},$$

which is singular. Without the determinant hypothesis, the claim that $M$ has an inverse is false.
